import Mathlib

/-!
# Electron mass, rotational g factors and the inertial defect of SO₂

Rigid planar SO₂ has twofold axis b and normal axis c. With atomic masses its moments of inertia are xa=I_a, xb=I_b, xa+xb=I_c; g1, g2, g3 are the rotational g factors about a, b, c. mel, mpr are the electron and proton masses. To first order in ε=mel/mpr, effective moments are I/(1+εg).

m1, m2 are the atomic masses of O and S, z1, z2 their nuclear charge numbers; I_a is proportional to μ=2·m1·m2/(2·m1+m2). The variable s is the electron mass when differentiating μ, and ε when differentiating the inertial defect.

In the effective-moment theorem, xa is the moment about any principal axis, Qx=ΣZᵢρᵢ² (nuclear charge numbers Zᵢ, distances ρᵢ from that axis), and wx the electronic angular momentum per angular velocity ω. Equating the magnetic moment (e/2)(Qx−wx/mel)ω to g·e·xa·ω/(2·mpr), with e the elementary charge, defines g.
-/

open Real

namespace ElectronMassRotationalGFactorsAnd

/-- When each atomic mass is lowered by its nuclear charge number times s, the derivative of the reduced mass μ with respect to s at s = 0 is −μ·(z1·m2/m1 + 2·z2·m1/m2)/(2·m1 + m2). -/
theorem reduced_mass_derivative_on_removing_electrons (m1 m2 z1 z2 : ℝ) (hm1 : 0 < m1) (hm2 : 0 < m2) (hz1 : 0 < z1) (hz2 : 0 < z2)
    (hne : 2 * (m1 - 0 * z1) + m2 - 0 * z2 ≠ 0) :
    deriv (fun s ↦ 2 * (m1 - s * z1) * (m2 - s * z2) / (2 * (m1 - s * z1) + m2 - s * z2)) 0 = (-(2 * m1 * m2 / (2 * m1 + m2))) * (z1 * m2 / m1 + 2 * z2 * m1 / m2) / (2 * m1 + m2) := by
  have hder : HasDerivAt (fun s ↦ 2 * (m1 - s * z1) * (m2 - s * z2) / (2 * (m1 - s * z1) + m2 - s * z2)) _ 0 :=
    (((((hasDerivAt_id' _).mul_const z1).const_sub m1).const_mul 2).fun_mul (((hasDerivAt_id' _).mul_const z2).const_sub m2)).fun_div ((((((hasDerivAt_id' _).mul_const z1).const_sub m1).const_mul 2).add_const m2).fun_sub ((hasDerivAt_id' _).mul_const z2)) (by positivity)
  rw [hder.deriv]
  grind

/-- The moment of the bare nuclei, xa − mel·Qx, plus the electronic contribution wx equals xa·(1 − εg), where xa is the moment with atomic masses and g = ((Qx − wx/mel)/2)/(xa/(2·mpr)) is the rotational g factor. -/
theorem effective_moment_in_terms_of_g_factor (xa mel mpr Qx wx : ℝ) (hxa : 0 < xa) (hmel : 0 < mel) (hmpr : 0 < mpr) (hQx : 0 < Qx)
    (hwx : 0 < wx) :
    xa - mel * Qx + wx = xa * (1 - mel / mpr * ((Qx - wx / mel) / 2) / (xa / (2 * mpr))) := by
  field_simp
  ring

/-- For effective moments I′ = I/(1 + s·g) with I_c = I_a + I_b, the derivative of the inertial defect I′_c − I′_a − I′_b with respect to the mass ratio s at s = 0 is −(I_c·g3 − I_a·g1 − I_b·g2). -/
theorem electronic_inertial_defect_first_order_coefficient (xa xb g1 g2 g3 : ℝ) (hxa : 0 < xa) (hxb : 0 < xb) (hne : 1 + 0 * g3 ≠ 0)
    (hne1 : 1 + 0 * g1 ≠ 0) (hne2 : 1 + 0 * g2 ≠ 0) :
    deriv (fun s ↦ (xa + xb) / (1 + s * g3) - xa / (1 + s * g1) - xb / (1 + s * g2)) 0 = -((xa + xb) * g3 - xa * g1 - xb * g2) := by
  have hder : HasDerivAt (fun s ↦ (xa + xb) / (1 + s * g3) - xa / (1 + s * g1) - xb / (1 + s * g2)) _ 0 :=
    (((hasDerivAt_const _ (xa + xb)).fun_div (((hasDerivAt_id' _).mul_const g3).const_add 1) (by positivity)).fun_sub ((hasDerivAt_const _ xa).fun_div (((hasDerivAt_id' _).mul_const g1).const_add 1) (by positivity))).fun_sub ((hasDerivAt_const _ xb).fun_div (((hasDerivAt_id' _).mul_const g2).const_add 1) (by positivity))
  rw [hder.deriv]
  ring

end ElectronMassRotationalGFactorsAnd
